import Mathlib

/-!
# Effective moment of Ir⁴⁺ in K₂PtCl₆: slope with spin–orbit coupling

Ir⁴⁺ ions are diluted in K₂PtCl₆, each in a regular octahedron of chloride ions. The five d electrons are all in t₂g, which leaves one hole with l = 1 and spin ½; the e_g states are left out. The ions do not interact, and the host's response is subtracted. Spin–orbit coupling +ζ l·s of the hole puts a doublet below a quartet, with a gap of 3ζ/2.

The symbol u is this gap divided by the thermal energy, u = 3ζ/(2k_BT), so 2u/3 is ζ/(k_BT). The symbol fu is the squared effective moment in units of μ_B², that is 3k_BTχ/(μ₀μ_B²), where χ is the zero-field susceptibility per ion. Van Vleck's formula gives its dependence on u. The symbol g stands for u² + 6u − 2 − 2eᵘ + 4e⁻ᵘ.
-/

open Real

namespace EffectiveMomentOfIrInK

/-- The squared effective moment, given as a function of the gap ratio u, equals Kotani's one-hole formula written in ζ/(k_BT) = 2u/3. -/
theorem squared_moment_in_terms_of_coupling_ratio (u fu : ℝ) (hu : 0 < u)
    (efu : fu = 3 * (u + 4 - 4 * exp (-u)) / (u * (1 + 2 * exp (-u)))) :
    fu = (3 * (2 * u / 3) + 8 - 8 * exp ((-3) * (2 * u / 3) / 2)) / (2 * u / 3 * (1 + 2 * exp ((-3) * (2 * u / 3) / 2))) := by
  subst efu
  field_simp
  ring

/-- For u > 0, the derivative of the squared effective moment with respect to u is g multiplied by 6e⁻ᵘ/(u²(1 + 2e⁻ᵘ)²). -/
theorem deriv_squared_moment_wrt_gap_ratio (u g : ℝ) (hu : 0 < u) (eg : g = u ^ 2 + 6 * u - 2 - 2 * exp u + 4 * exp (-u)) :
    deriv (fun u ↦ 3 * (u + 4 - 4 * exp (-u)) / (u * (1 + 2 * exp (-u)))) u = 6 * exp (-u) * g / (u ^ 2 * (1 + 2 * exp (-u)) ^ 2) := by
  subst eg
  have hder : HasDerivAt (fun u ↦ 3 * (u + 4 - 4 * exp (-u)) / (u * (1 + 2 * exp (-u)))) _ u :=
    ((((hasDerivAt_id' _).add_const 4).fun_sub ((hasDerivAt_id' _).fun_neg.exp.const_mul 4)).const_mul 3).fun_div ((hasDerivAt_id' _).fun_mul (((hasDerivAt_id' _).fun_neg.exp.const_mul 2).const_add 1)) (by positivity)
  rw [hder.deriv]
  simp only [Real.exp_add, Real.exp_sub, Real.exp_neg]
  field_simp
  ring

end EffectiveMomentOfIrInK
